import Mathlib

/-!
# Volume per ion pair in the caesium-chloride and zincblende structures

Two cubic crystal structures are considered, each built from equal numbers of positive and negative ions: caesium chloride (B2) and zincblende (B3). The length r > 0 is the distance between nearest neighbours, which have opposite charge. In B2, r is half the body diagonal of the cubic cell, so the cell edge is 2r/√3, and the cell holds one ion pair. In B3, r is a quarter of the body diagonal, so the edge is 4r/√3, and the cell holds four ion pairs. The dimensionless coefficients cB2 = 8/(3√3) and cB3 = 16/(3√3) are the factors that multiply r³ in the volume per ion pair of the respective structure. The cell edges and the numbers of pairs per cell are taken as given.
-/

open Real

namespace VolumePerIonPairInThe

/-- For the caesium-chloride structure, the volume of a cubic cell with edge 2r/√3, which holds one ion pair, equals cB2·r³ with cB2 = 8/(3√3). -/
theorem caesium_chloride_volume_per_ion_pair (r cB2 : ℝ) (hr : 0 < r) (ecB2 : cB2 = 8 / (3 * √3)) :
    (2 * r / √3) ^ 3 = cB2 * r ^ 3 := by
  subst ecB2
  field_simp
  rw [Real.sq_sqrt (by positivity)]
  ring

/-- For the zincblende structure, a quarter of the volume of a cubic cell with edge 4r/√3, which is the share of one ion pair, equals cB3·r³ with cB3 = 16/(3√3). -/
theorem zincblende_volume_per_ion_pair (r cB3 : ℝ) (hr : 0 < r) (ecB3 : cB3 = 16 / (3 * √3)) :
    (4 * r / √3) ^ 3 / 4 = cB3 * r ^ 3 := by
  subst ecB3
  field_simp
  rw [Real.sq_sqrt (by positivity)]
  ring

end VolumePerIonPairInThe
